import Mathlib

/-!
# Relaxed and vertical energies in Anderson's negative-U model

A defect in a semiconductor has one orbital, which holds n = 0, 1 or 2 electrons, and one classical lattice coordinate x. Its energy is n·es − n·ls·x + ks·x²/2, plus us if n = 2. Here es is the energy of a single electron in the orbital at x = 0, counted from the valence-band edge, us is the repulsion energy of two electrons in the orbital, ls is the coupling constant between each electron and the lattice coordinate, and ks is the force constant of the lattice. All four are taken as positive. ERs = ls²/(2·ks) is the relaxation energy for one electron. H0s, H1s and H2s are the energies with 0, 1 and 2 electrons at the same x. Different defects do not interact.
-/

open Real

namespace RelaxedAndVerticalEnergiesInAnderson

/-- With one electron on the defect, the derivative of the energy with respect to the lattice coordinate x is zero at x = ls/ks. -/
theorem energy_stationary_with_one_electron (es ls ks : ℝ) (hes : 0 < es) (hls : 0 < ls) (hks : 0 < ks) :
    deriv (fun x ↦ es - ls * x + ks * x ^ 2 / 2) (ls / ks) = 0 := by
  have hder : HasDerivAt (fun x ↦ es - ls * x + ks * x ^ 2 / 2) _ (ls / ks) :=
    (((hasDerivAt_id' _).const_mul ls).const_sub es).fun_add ((((hasDerivAt_id' _).fun_pow 2).const_mul ks).div_const 2)
  rw [hder.deriv]
  grind

/-- With two electrons on the defect, the derivative of the energy with respect to the lattice coordinate x is zero at x = 2·ls/ks. -/
theorem energy_stationary_with_two_electrons (es us ls ks : ℝ) (hes : 0 < es) (hus : 0 < us) (hls : 0 < ls) (hks : 0 < ks) :
    deriv (fun x ↦ 2 * es + us - 2 * ls * x + ks * x ^ 2 / 2) (2 * ls / ks) = 0 := by
  have hder : HasDerivAt (fun x ↦ 2 * es + us - 2 * ls * x + ks * x ^ 2 / 2) _ (2 * ls / ks) :=
    (((hasDerivAt_id' _).const_mul (2 * ls)).const_sub (2 * es + us)).fun_add ((((hasDerivAt_id' _).fun_pow 2).const_mul ks).div_const 2)
  rw [hder.deriv]
  grind

/-- With one electron on the defect, the energy at x = ls/ks is es − ERs. -/
theorem relaxed_energy_with_one_electron (es ls ks ERs : ℝ) (hes : 0 < es) (hls : 0 < ls) (hks : 0 < ks)
    (eERs : ERs = ls ^ 2 / (2 * ks)) :
    es - ls * (ls / ks) + ks * (ls / ks) ^ 2 / 2 = es - ERs := by
  subst eERs
  field_simp
  ring

/-- With two electrons on the defect, the energy at x = 2·ls/ks is 2·es + us − 4·ERs. -/
theorem relaxed_energy_with_two_electrons (es us ls ks ERs : ℝ) (hes : 0 < es) (hus : 0 < us) (hls : 0 < ls) (hks : 0 < ks)
    (eERs : ERs = ls ^ 2 / (2 * ks)) :
    2 * es + us - 2 * ls * (2 * ls / ks) + ks * (2 * ls / ks) ^ 2 / 2 = 2 * es + us - 4 * ERs := by
  subst eERs
  field_simp
  ring

/-- The effective correlation energy is the energy with two electrons at x = 2·ls/ks plus that with none at x = 0, minus twice that with one at x = ls/ks. It equals us − 2·ERs. -/
theorem effective_correlation_energy_eq (es us ls ks ERs : ℝ) (hes : 0 < es) (hus : 0 < us) (hls : 0 < ls) (hks : 0 < ks)
    (eERs : ERs = ls ^ 2 / (2 * ks)) :
    2 * es + us - 2 * ls * (2 * ls / ks) + ks * (2 * ls / ks) ^ 2 / 2 + ks * 0 ^ 2 / 2 - 2 * (es - ls * (ls / ks) + ks * (ls / ks) ^ 2 / 2) = us - 2 * ERs := by
  subst eERs
  field_simp
  ring

/-- At any fixed lattice coordinate, adding the second electron costs more than adding the first by exactly the repulsion energy us. -/
theorem vertical_addition_energies_differ_by_repulsion (es us ls ks x H0s H1s H2s : ℝ) (hes : 0 < es) (hus : 0 < us) (hls : 0 < ls)
    (hks : 0 < ks) (eH0s : H0s = ks * x ^ 2 / 2) (eH1s : H1s = es - ls * x + ks * x ^ 2 / 2)
    (eH2s : H2s = 2 * es + us - 2 * ls * x + ks * x ^ 2 / 2) :
    H2s - H1s - (H1s - H0s) = us := by
  subst eH2s eH1s eH0s
  ring

/-- Moving an electron from a doubly occupied defect held at x = 2·ls/ks to an empty one held at x = 0 changes the total energy by 4·ERs − us. -/
theorem vertical_transfer_energy_eq (es us ls ks ERs : ℝ) (hes : 0 < es) (hus : 0 < us) (hls : 0 < ls) (hks : 0 < ks)
    (eERs : ERs = ls ^ 2 / (2 * ks)) :
    es - ls * 0 + ks * 0 ^ 2 / 2 - ks * 0 ^ 2 / 2 - (2 * es + us - 2 * ls * (2 * ls / ks) + ks * (2 * ls / ks) ^ 2 / 2 - (es - ls * (2 * ls / ks) + ks * (2 * ls / ks) ^ 2 / 2)) = 4 * ERs - us := by
  subst eERs
  ring

end RelaxedAndVerticalEnergiesInAnderson
